import Mathlib

/-!
# Fraction of Ag⁺ ions reaching the cathode in an Ag/amorphous-Si cell

A silver anode injects Ag⁺ ions at steady flux Js into an amorphous silicon film of thickness Ls under voltage Vs. Dilute ions with constant mobility mus drift in the uniform field Vs/Ls at speed vs = mus·Vs/Ls; diffusion is neglected. Each is reduced at the rate 1/ts, with lifetime ts independent of position, density and field. At distance x from the anode the flux is Js·exp(−x/(vs·ts)). The fraction reaching the cathode is fsym = exp(−Asym), where the attenuation number Asym = Ls²/(mus·ts·Vs) is transit time divided by lifetime.

Ts is the absolute temperature; Ems and Ers are the activation energies of migration and reduction, each divided by Boltzmann's constant. Thermal activation with constant prefactors and the Einstein relation give mus ∝ exp(−Ems/Ts)/Ts and ts ∝ exp(Ers/Ts). All quantities are positive.
-/

open Real

namespace FractionOfAgIonsReachingThe

/-- The derivative of the flux J = Js·exp(−x/(vs·ts)) with respect to x equals minus the ion density J/vs divided by the lifetime ts. -/
theorem exponential_flux_satisfies_steady_balance (x Js vs ts : ℝ) (hx : 0 < x) (hJs : 0 < Js) (hvs : 0 < vs) (hts : 0 < ts) :
    deriv (fun x ↦ Js * exp ((-x) / (vs * ts))) x = (-(Js * exp ((-x) / (vs * ts)) / vs)) / ts := by
  have hder : HasDerivAt (fun x ↦ Js * exp ((-x) / (vs * ts))) _ x :=
    ((hasDerivAt_id' _).fun_neg.div_const (vs * ts)).exp.const_mul Js
  rw [hder.deriv]
  ring

/-- At fixed thickness, mobility and lifetime, the relative sensitivity of the cathode fraction to voltage, (Vs/fsym)·∂fsym/∂Vs, equals the attenuation number Asym. -/
theorem cathode_fraction_voltage_sensitivity (Ls ts Vs mus Asym fsym : ℝ) (hLs : 0 < Ls) (hts : 0 < ts) (hVs : 0 < Vs)
    (hmus : 0 < mus) (eAsym : Asym = Ls ^ 2 / (mus * ts * Vs))
    (efsym : fsym = exp ((-Ls) / (mus * (Vs / Ls) * ts))) :
    Vs * deriv (fun Vs ↦ exp ((-Ls) / (mus * (Vs / Ls) * ts))) Vs / fsym = Asym := by
  subst efsym eAsym
  have hder : HasDerivAt (fun Vs ↦ exp ((-Ls) / (mus * (Vs / Ls) * ts))) _ Vs :=
    ((hasDerivAt_const _ (-Ls)).fun_div ((((hasDerivAt_id' _).div_const Ls).const_mul mus).mul_const ts) (by positivity)).exp
  rw [hder.deriv]
  field_simp
  ring

/-- At fixed thickness, voltage and lifetime, the relative sensitivity of the cathode fraction to ion mobility, (mus/fsym)·∂fsym/∂mus, equals the attenuation number Asym. -/
theorem cathode_fraction_mobility_sensitivity (Ls ts Vs mus Asym fsym : ℝ) (hLs : 0 < Ls) (hts : 0 < ts) (hVs : 0 < Vs)
    (hmus : 0 < mus) (eAsym : Asym = Ls ^ 2 / (mus * ts * Vs))
    (efsym : fsym = exp ((-Ls) / (mus * (Vs / Ls) * ts))) :
    mus * deriv (fun mus ↦ exp ((-Ls) / (mus * (Vs / Ls) * ts))) mus / fsym = Asym := by
  subst efsym eAsym
  have hder : HasDerivAt (fun mus ↦ exp ((-Ls) / (mus * (Vs / Ls) * ts))) _ mus :=
    ((hasDerivAt_const _ (-Ls)).fun_div (((hasDerivAt_id' _).mul_const (Vs / Ls)).mul_const ts) (by positivity)).exp
  rw [hder.deriv]
  field_simp
  ring

/-- At fixed thickness, voltage and mobility, the relative sensitivity of the cathode fraction to the lifetime against reduction, (ts/fsym)·∂fsym/∂ts, equals the attenuation number Asym. -/
theorem cathode_fraction_lifetime_sensitivity (Ls ts Vs mus Asym fsym : ℝ) (hLs : 0 < Ls) (hts : 0 < ts) (hVs : 0 < Vs)
    (hmus : 0 < mus) (eAsym : Asym = Ls ^ 2 / (mus * ts * Vs))
    (efsym : fsym = exp ((-Ls) / (mus * (Vs / Ls) * ts))) :
    ts * deriv (fun ts ↦ exp ((-Ls) / (mus * (Vs / Ls) * ts))) ts / fsym = Asym := by
  subst efsym eAsym
  have hder : HasDerivAt (fun ts ↦ exp ((-Ls) / (mus * (Vs / Ls) * ts))) _ ts :=
    ((hasDerivAt_const _ (-Ls)).fun_div ((hasDerivAt_id' _).const_mul (mus * (Vs / Ls))) (by positivity)).exp
  rw [hder.deriv]
  field_simp
  ring

/-- At fixed voltage, mobility and lifetime, the relative sensitivity of the cathode fraction to film thickness, (Ls/fsym)·∂fsym/∂Ls, equals −2·Asym. -/
theorem cathode_fraction_thickness_sensitivity_at_fixed_voltage (Ls ts Vs mus Asym fsym : ℝ) (hLs : 0 < Ls) (hts : 0 < ts) (hVs : 0 < Vs)
    (hmus : 0 < mus) (eAsym : Asym = Ls ^ 2 / (mus * ts * Vs))
    (efsym : fsym = exp ((-Ls) / (mus * (Vs / Ls) * ts))) :
    Ls * deriv (fun Ls ↦ exp ((-Ls) / (mus * (Vs / Ls) * ts))) Ls / fsym = (-2) * Asym := by
  subst efsym eAsym
  have hder : HasDerivAt (fun Ls ↦ exp ((-Ls) / (mus * (Vs / Ls) * ts))) _ Ls :=
    ((hasDerivAt_id' _).fun_neg.fun_div ((((hasDerivAt_const _ Vs).fun_div (hasDerivAt_id' _) (by positivity)).const_mul mus).mul_const ts) (by positivity)).exp
  rw [hder.deriv]
  field_simp
  ring

/-- With thermally activated mobility and lifetime and constant factors omitted, the logarithm of the attenuation number has the derivative (1 − (Ems − Ers)/Ts)/Ts with respect to the temperature Ts. -/
theorem log_attenuation_temperature_derivative (Ts Ems Ers : ℝ) (hTs : 0 < Ts) (hEms : 0 < Ems) (hErs : 0 < Ers) :
    deriv (fun Ts ↦ log (1 / (exp ((-Ems) / Ts) / Ts * exp (Ers / Ts)))) Ts = (1 - (Ems - Ers) / Ts) / Ts := by
  have hder : HasDerivAt (fun Ts ↦ log (1 / (exp ((-Ems) / Ts) / Ts * exp (Ers / Ts)))) _ Ts :=
    ((hasDerivAt_const _ 1).fun_div ((((hasDerivAt_const _ (-Ems)).fun_div (hasDerivAt_id' _) (by positivity)).exp.fun_div (hasDerivAt_id' _) (by positivity)).fun_mul ((hasDerivAt_const _ Ers).fun_div (hasDerivAt_id' _) (by positivity)).exp) (by positivity)).log (by positivity)
  rw [hder.deriv]
  field_simp
  ring

end FractionOfAgIonsReachingThe
